import Mathlib

/-!
# Stand-off height of a molten solder joint under a small load

A molten solder joint connects rigid, parallel, coaxial circular pads of radii ra (lower) and rb (upper), with contact lines pinned at their edges. The melt is weightless, at rest and axisymmetric, with uniform surface tension γ and excess pressure p. The vertically free upper pad carries a downward load F. With u the squared profile radius at height z, Ls = 2γ/p and f = F/(2πγ), force balance gives the profile equation u + (du/dz)²/4 = Ls²/(1−f·Ls/u)². Unloaded, the joint is a spherical segment of sphere radius Rs = Ls and height hs. To first order, the load changes this height by −f·(Λ − tanh Λ), where cosh Λ = (hs²+ra²+rb²)/(2·ra·rb). The symbol us is a value of u. The variable t means z, measured from the sphere's centre, in the first theorem and f in the second.
-/

open Real

namespace StandOffHeightOfAMolten

/-- The squared radius u = Rs² − t² of a sphere at height t above its centre satisfies the unloaded profile equation u + (du/dt)²/4 = Rs². -/
theorem sphere_solves_unloaded_profile_equation (t Rs : ℝ) (hRs : 0 < Rs) :
    Rs ^ 2 - t ^ 2 + (deriv (fun t ↦ Rs ^ 2 - t ^ 2) t) ^ 2 / 4 = Rs ^ 2 := by
  have hder : HasDerivAt (fun t ↦ Rs ^ 2 - t ^ 2) _ t :=
    ((hasDerivAt_id' _).fun_pow 2).const_sub (Rs ^ 2)
  rw [hder.deriv]
  ring

/-- With us and Ls held fixed, the right side Ls²/(1 − t·Ls/us)² of the profile equation has the derivative 2·Ls³/us with respect to t = F/(2πγ) at zero load. -/
theorem load_derivative_of_profile_equation_right_side (us Ls : ℝ) (hus : 0 < us) (hLs : 0 < Ls) (hne : (1 - 0 * Ls / us) ^ 2 ≠ 0) :
    deriv (fun t ↦ Ls ^ 2 / (1 - t * Ls / us) ^ 2) 0 = 2 * Ls ^ 3 / us := by
  have hder : HasDerivAt (fun t ↦ Ls ^ 2 / (1 - t * Ls / us) ^ 2) _ 0 :=
    (hasDerivAt_const _ (Ls ^ 2)).fun_div (((((hasDerivAt_id' _).mul_const Ls).div_const us).const_sub 1).fun_pow 2) (by positivity)
  rw [hder.deriv]
  ring

/-- The ratio (hs² + ra² + rb²)/(2·ra·rb), which gives cosh Λ, is unchanged when the unloaded height and both pad radii are halved. -/
theorem cosh_lambda_ratio_unchanged_by_halving_lengths (hs ra rb : ℝ) (hhs : 0 < hs) (hra : 0 < ra) (hrb : 0 < rb) :
    ((hs / 2) ^ 2 + (ra / 2) ^ 2 + (rb / 2) ^ 2) / (2 * (ra / 2) * (rb / 2)) = (hs ^ 2 + ra ^ 2 + rb ^ 2) / (2 * ra * rb) := by
  ring

end StandOffHeightOfAMolten
